import Mathlib

/-!
# Heating of a particle in a harmonic optical trap by intensity and pointing noise

A particle of mass ms sits in a harmonic optical trap with angular frequency om = 2πν and spring constant ks = ms·om²; xs is its position, n its level, hb is ħ, and ℓ² = hb/(2·ms·om). Weak, stationary, independent noises multiply the intensity by 1+ep and displace the trap centre by xi (pointing noise). A perturbation u(t)A is taken to drive transitions at the rate |matrix element of A|²·Ss/(2·hb²). Here Ss is the one-sided spectrum of u, per hertz, at the transition frequency: that of ep at 2ν for n→n±2, or that of xi at ν for n→n±1. Classically, white force noise of spectrum S_F heats with power S_F/(4·ms). Gs is the rate constant of intensity heating, Qs the pointing heating power, Es the mean energy (its initial value in the time-dependent solution), and Esol the mean energy at time tt.
-/

open Real

namespace HeatingOfAParticleInA

/-- The potential ks·(1+ep)·(xs−xi)²/2 is the sum of the unperturbed potential, the intensity term ep·ks·xs²/2, the pointing term −ks·xi·xs, the cross term −ks·ep·xi·xs and a term independent of xs. -/
theorem noisy_trap_potential_expansion (ks xs xi ep : ℝ) (hks : 0 < ks) :
    ks * (1 + ep) * (xs - xi) ^ 2 / 2 = ks * xs ^ 2 / 2 + ep * ks * xs ^ 2 / 2 - ks * xi * xs - ks * ep * xi * xs + ks * (1 + ep) * xi ^ 2 / 2 := by
  ring

/-- For intensity noise, which couples through ms·om²·xs²/2, the prefactor (ms·om²/2)²·ℓ⁴/(2·hb²) of the rates for n→n±2 equals om²/32. -/
theorem intensity_noise_rate_prefactor (ms om hb : ℝ) (hms : 0 < ms) (hom : 0 < om) (hhb : 0 < hb) :
    (ms * om ^ 2 / 2) ^ 2 * (hb / (2 * ms * om)) ^ 2 / (2 * hb ^ 2) = om ^ 2 / 32 := by
  field_simp
  ring

/-- The energy step 2·hb·om times the difference of the intensity-noise rates (om²/32)·Ss·(n+1)(n+2) upward and (om²/32)·Ss·n(n−1) downward equals π²ν²·Ss times the level energy hb·om·(n+½). -/
theorem intensity_heating_power_proportional_to_level_energy (n om hb Ss : ℝ) (hom : 0 < om) (hhb : 0 < hb) (hSs : 0 < Ss) :
    2 * hb * om * (om ^ 2 / 32) * Ss * ((n + 1) * (n + 2) - n * (n - 1)) = π ^ 2 * (om / (2 * π)) ^ 2 * Ss * hb * om * (n + 1 / 2) := by
  field_simp
  ring

/-- The intensity-noise rates for n→n+2 and n→n−2 add up to om²·Ss·(n²+n+1)/16. -/
theorem intensity_noise_total_rate_out_of_level (n om Ss : ℝ) (hom : 0 < om) (hSs : 0 < Ss) :
    om ^ 2 / 32 * Ss * ((n + 1) * (n + 2) + n * (n - 1)) = om ^ 2 * Ss / 4 * (n ^ 2 + n + 1) / 4 := by
  ring

/-- For pointing noise, which couples through −ms·om²·xs, the prefactor (ms·om²)²·ℓ²/(2·hb²) of the rates for n→n±1 equals ms·om³/(4·hb). -/
theorem pointing_noise_rate_prefactor (ms om hb : ℝ) (hms : 0 < ms) (hom : 0 < om) (hhb : 0 < hb) :
    (ms * om ^ 2) ^ 2 * (hb / (2 * ms * om)) / (2 * hb ^ 2) = ms * om ^ 3 / (4 * hb) := by
  field_simp
  ring

/-- The energy step hb·om times the difference of the pointing-noise rates ms·om³·Ss·(n+1)/(4·hb) upward and ms·om³·Ss·n/(4·hb) downward equals 4π⁴·ms·ν⁴·Ss, whatever the level n. -/
theorem pointing_heating_power_independent_of_level (n ms om hb Ss : ℝ) (hms : 0 < ms) (hom : 0 < om) (hhb : 0 < hb) (hSs : 0 < Ss) :
    hb * om * ms * om ^ 3 * Ss * (n + 1 - n) / (4 * hb) = 4 * π ^ 4 * ms * (om / (2 * π)) ^ 4 * Ss := by
  field_simp
  ring

/-- The pointing-noise rates for n→n+1 and n→n−1 add up to the heating power ms·om⁴·Ss/4 times (2n+1)/(hb·om). -/
theorem pointing_noise_total_rate_out_of_level (n ms om hb Ss : ℝ) (hms : 0 < ms) (hom : 0 < om) (hhb : 0 < hb) (hSs : 0 < Ss) :
    ms * om ^ 3 * Ss * (n + 1 + n) / (4 * hb) = ms * om ^ 4 * Ss / 4 * (2 * n + 1) / (hb * om) := by
  field_simp
  ring

/-- For white intensity noise of spectrum Ss, with the force spectrum S_F = ks²·⟨xs²⟩·Ss and the period average ⟨xs²⟩ = Es/ks inserted, the classical heating power S_F/(4·ms) equals π²ν²·Ss·Es. -/
theorem classical_white_intensity_noise_heating_power (ms om Ss Es : ℝ) (hms : 0 < ms) (hom : 0 < om) (hSs : 0 < Ss) (hEs : 0 < Es) :
    (ms * om ^ 2) ^ 2 * (Es / (ms * om ^ 2)) * Ss / (4 * ms) = π ^ 2 * (om / (2 * π)) ^ 2 * Ss * Es := by
  field_simp
  ring

/-- The time derivative of Esol = (Es + Qs/Gs)·exp(Gs·tt) − Qs/Gs equals Gs·Esol + Qs. -/
theorem mean_energy_solution_satisfies_heating_equation (tt Gs Qs Es Esol : ℝ) (htt : 0 < tt) (hGs : 0 < Gs) (hQs : 0 < Qs) (hEs : 0 < Es)
    (eEsol : Esol = (Es + Qs / Gs) * exp (Gs * tt) - Qs / Gs) :
    deriv (fun tt ↦ (Es + Qs / Gs) * exp (Gs * tt) - Qs / Gs) tt = Gs * Esol + Qs := by
  subst eEsol
  have hder : HasDerivAt (fun tt ↦ (Es + Qs / Gs) * exp (Gs * tt) - Qs / Gs) _ tt :=
    (((hasDerivAt_id' _).const_mul Gs).exp.const_mul (Es + Qs / Gs)).sub_const (Qs / Gs)
  rw [hder.deriv]
  field_simp
  ring

/-- At time tt = 0, the expression (Es + Qs/Gs)·exp(Gs·tt) − Qs/Gs equals the initial mean energy Es. -/
theorem mean_energy_solution_initial_value (Gs Qs Es : ℝ) (hGs : 0 < Gs) (hQs : 0 < Qs) (hEs : 0 < Es) :
    (Es + Qs / Gs) * exp (Gs * 0) - Qs / Gs = Es := by
  norm_num

end HeatingOfAParticleInA
